import Mathlib

/-!
# Trailing edges of SiGe layers grown from silane and from dichlorosilane

A SiGe layer grows in a perfectly mixed reactor with residence time ts. At time t = 0 the germane feed stops; germane pressure, growth rate and germanium fraction are then ps, Gs and xa. Surface uptake, neglected unless mentioned, removes germane with rate constant ks. Germanium incorporation is first order in germane pressure, growth follows the gas instantly, and buried atoms do not move.

At germanium fraction y, the silicon partial growth rate is ss (silane model), gs·y (dichlorosilane model) or ss + gs·y (combined model), with constants ss and gs. The germanium partial growth rate v is y/(1 − y) times the silicon rate. The thickness grown since shut-off is ts times the integral of the "depth integrand" (dv/dy)/y from the current fraction to xa. In the dilute dichlorosilane model, germanium fraction and growth rate both decay as exp(−t/(2·ts)).
-/

open Real

namespace TrailingEdgesOfSigeLayersGrown

/-- The germane pressure p = ps·exp(−t/ts) satisfies the outflow balance dp/dt = −p/ts. -/
theorem germane_decay_satisfies_outflow_balance (t ts ps : ℝ) (ht : 0 < t) (hts : 0 < ts) (hps : 0 < ps) :
    deriv (fun t ↦ ps * exp ((-t) / ts)) t = (-ps) * exp ((-t) / ts) / ts := by
  have hder : HasDerivAt (fun t ↦ ps * exp ((-t) / ts)) _ t :=
    ((hasDerivAt_id' _).fun_neg.div_const ts).exp.const_mul ps
  rw [hder.deriv]
  ring

/-- The germane pressure p = ps·exp(−t·(1/ts + ks)) satisfies the balance with outflow and surface uptake, dp/dt = −p/ts − ks·p. -/
theorem germane_decay_satisfies_balance_with_uptake (t ts ps ks : ℝ) (ht : 0 < t) (hts : 0 < ts) (hps : 0 < ps) (hks : 0 < ks) :
    deriv (fun t ↦ ps * exp ((-t) * (1 / ts + ks))) t = (-ps) * exp ((-t) * (1 / ts + ks)) / ts - ks * ps * exp ((-t) * (1 / ts + ks)) := by
  have hder : HasDerivAt (fun t ↦ ps * exp ((-t) * (1 / ts + ks))) _ t :=
    ((hasDerivAt_id' _).fun_neg.mul_const (1 / ts + ks)).exp.const_mul ps
  rw [hder.deriv]
  ring

/-- In the dilute dichlorosilane model, the time derivative of the germanium fraction xa·exp(−t/(2·ts)) divided by the growth rate Gs·exp(−t/(2·ts)) equals −xa/(2·Gs·ts). This quotient, the slope of the composition against thickness, is independent of time. -/
theorem dilute_dichlorosilane_edge_slope_is_constant (t ts Gs xa : ℝ) (ht : 0 < t) (hts : 0 < ts) (hGs : 0 < Gs) (hxa : 0 < xa) :
    deriv (fun t ↦ xa * exp ((-t) / (2 * ts))) t / (Gs * exp ((-t) / (2 * ts))) = (-xa) / (2 * Gs * ts) := by
  have hder : HasDerivAt (fun t ↦ xa * exp ((-t) / (2 * ts))) _ t :=
    ((hasDerivAt_id' _).fun_neg.div_const (2 * ts)).exp.const_mul xa
  rw [hder.deriv]
  field_simp

/-- For the silane model, with v = ss·y/(1 − y), the depth integrand (dv/dy)/y equals ss·(1/y + (2 − y)/(1 − y)²). -/
theorem silane_depth_integrand (ss y : ℝ) (hss : 0 < ss) (hy : 0 < y) (hne : 1 - y ≠ 0) (hne1 : (1 - y) ^ 2 ≠ 0) :
    deriv (fun y ↦ ss * y / (1 - y)) y / y = ss * (1 / y + (2 - y) / (1 - y) ^ 2) := by
  have hder : HasDerivAt (fun y ↦ ss * y / (1 - y)) _ y :=
    ((hasDerivAt_id' _).const_mul ss).fun_div ((hasDerivAt_id' _).const_sub 1) hne
  rw [hder.deriv]
  field_simp
  ring

/-- The two forms of the silane depth integrand, ss/(y·(1 − y)²) and ss·(1/y + (2 − y)/(1 − y)²), are equal. -/
theorem silane_depth_integrand_forms_agree (ss y : ℝ) (hss : 0 < ss) (hy : 0 < y) (hne : y * (1 - y) ^ 2 ≠ 0)
    (hne1 : (1 - y) ^ 2 ≠ 0) :
    ss / (y * (1 - y) ^ 2) = ss * (1 / y + (2 - y) / (1 - y) ^ 2) := by
  grind

/-- For the dichlorosilane model, with v = gs·y²/(1 − y), the depth integrand (dv/dy)/y equals gs·(2 − y)/(1 − y)². -/
theorem dichlorosilane_depth_integrand (gs y : ℝ) (hgs : 0 < gs) (hy : 0 < y) (hne : 1 - y ≠ 0) (hne1 : (1 - y) ^ 2 ≠ 0) :
    deriv (fun y ↦ gs * y ^ 2 / (1 - y)) y / y = gs * (2 - y) / (1 - y) ^ 2 := by
  have hder : HasDerivAt (fun y ↦ gs * y ^ 2 / (1 - y)) _ y :=
    (((hasDerivAt_id' _).fun_pow 2).const_mul gs).fun_div ((hasDerivAt_id' _).const_sub 1) hne
  rw [hder.deriv]
  field_simp
  ring

/-- The derivative of ln(1 − y) − ln(1 − xa) + 1/(1 − xa) − 1/(1 − y) with respect to y is −(2 − y)/(1 − y)², the negative of the term shared by the silane and dichlorosilane depth integrands. -/
theorem antiderivative_of_negated_shared_integrand_term (y xa : ℝ) (hy : 0 < y) (hxa : 0 < xa) (hne : 1 - xa ≠ 0) (hne1 : 1 - y ≠ 0)
    (hne2 : (1 - y) ^ 2 ≠ 0) :
    deriv (fun y ↦ log (1 - y) - log (1 - xa) + 1 / (1 - xa) - 1 / (1 - y)) y = (-(2 - y)) / (1 - y) ^ 2 := by
  have hder : HasDerivAt (fun y ↦ log (1 - y) - log (1 - xa) + 1 / (1 - xa) - 1 / (1 - y)) _ y :=
    (((((hasDerivAt_id' _).const_sub 1).log hne1).sub_const (log (1 - xa))).add_const (1 / (1 - xa))).fun_sub ((hasDerivAt_const _ 1).fun_div ((hasDerivAt_id' _).const_sub 1) hne1)
  rw [hder.deriv]
  field_simp
  ring

/-- For the combined model, with v = (ss + gs·y)·y/(1 − y), the depth integrand (dv/dy)/y is the sum of the silane integrand ss/(y·(1 − y)²) and the dichlorosilane integrand gs·(2 − y)/(1 − y)². -/
theorem combined_depth_integrand_is_sum (ss gs y : ℝ) (hss : 0 < ss) (hgs : 0 < gs) (hy : 0 < y) (hne : 1 - y ≠ 0)
    (hne1 : y * (1 - y) ^ 2 ≠ 0) (hne2 : (1 - y) ^ 2 ≠ 0) :
    deriv (fun y ↦ (ss + gs * y) * y / (1 - y)) y / y = ss / (y * (1 - y) ^ 2) + gs * (2 - y) / (1 - y) ^ 2 := by
  have hder : HasDerivAt (fun y ↦ (ss + gs * y) * y / (1 - y)) _ y :=
    ((((hasDerivAt_id' _).const_mul gs).const_add ss).fun_mul (hasDerivAt_id' _)).fun_div ((hasDerivAt_id' _).const_sub 1) hne
  rw [hder.deriv]
  field_simp
  ring

end TrailingEdgesOfSigeLayersGrown
